import Mathlib

/-!
# Enrichment gain of droplet collection when uncollected atoms are also counted

A flat wafer carries a uniform contamination of cq atoms per unit area. An X-ray fluorescence detector views a patch of area Adq. Each contaminant atom inside the view gives the same mean count rate, and atoms outside give none. After a vapour decomposes the surface oxide, a droplet collects the fraction etq of the atoms on an area Awq that contains the viewed patch, and is dried wholly inside the view. The uncollected atoms stay evenly spread, with density (1 − etq)·cq. The view then holds etq·cq·Awq + (1 − etq)·cq·Adq atoms, compared with cq·Adq before collection. With sensitivity, background rate and counting time unchanged, the ratio of these two numbers is the enrichment gain. All four quantities are taken to be positive.
-/

open Real

namespace EnrichmentGainOfDropletCollectionWhen

/-- When the uncollected atoms inside the view are counted along with the residue, the ratio of atoms in the view after and before collection is etq·Awq/Adq + 1 − etq. This is the gain from the residue alone plus the uncollected fraction. -/
theorem gain_with_uncollected_atoms (Adq Awq cq etq : ℝ) (hAdq : 0 < Adq) (hAwq : 0 < Awq) (hcq : 0 < cq) (hetq : 0 < etq) :
    (etq * cq * Awq + (1 - etq) * cq * Adq) / (cq * Adq) = etq * Awq / Adq + 1 - etq := by
  field_simp
  ring

/-- If the droplet collects only from the viewed area Adq and the uncollected atoms are counted too, the ratio of atoms in the view after and before collection is 1, whatever the collected fraction etq. -/
theorem gain_eq_one_when_collected_area_equals_viewed_area (Adq cq etq : ℝ) (hAdq : 0 < Adq) (hcq : 0 < cq) (hetq : 0 < etq) :
    (etq * cq * Adq + (1 - etq) * cq * Adq) / (cq * Adq) = 1 := by
  field_simp
  ring

end EnrichmentGainOfDropletCollectionWhen
